import Mathlib

/-!
# Gradient coefficients and the linear density response of an electron gas

A weak static potential modulates a spin-unpolarized electron gas (Hartree atomic units). A PBE-form gradient approximation gives the exchange-correlation energy density n(εₓFₓ+ε_c+H), with local Fermi wave number k, density n = k³/(3π²), εₓ = −3k/(4π), Fₓ = 1+μs²/(1+μs²/κ) and, for small gradients, H ≈ βt². Here g = |∇n|, s = g/(2kn), t² = g²/(4kₛ²n²) and kₛ² = 4k/π. The variable u is s²; mu, bt and kap are μ, β and κ.

The relative departure of the linear density response from the local density approximation (LDA) is taken as R = Λμ_eff/(1−Λμ_eff), with μ_eff = μ−π²β/3. Lam is the sensitivity Λ, independent of μ and β.

For Wigner correlation, ε_c = −a/(r+b), the ratio c of correlation to exchange in the LDA kernel is a constant times r²(2r+b)/(r+b)³. Here r is the Wigner–Seitz radius and bb is b.
-/

open Real

namespace GradientCoefficientsAndTheLinearDensity

/-- For positive μ and κ, the derivative of the exchange enhancement factor Fₓ with respect to s² at s² = 0 equals μ, whatever the value of κ. -/
theorem exchange_enhancement_slope_at_zero_gradient (mu kap : ℝ) (hmu : 0 < mu) (hkap : 0 < kap) (hne : 1 + mu * 0 / kap ≠ 0) :
    deriv (fun u ↦ 1 + mu * u / (1 + mu * u / kap)) 0 = mu := by
  have hder : HasDerivAt (fun u ↦ 1 + mu * u / (1 + mu * u / kap)) _ 0 :=
    (((hasDerivAt_id' _).const_mul mu).fun_div ((((hasDerivAt_id' _).const_mul mu).div_const kap).const_add 1) (by positivity)).const_add 1
  rw [hder.deriv]
  ring

/-- The exchange gradient term nεₓμs² of the energy density equals −(9π/(16k⁴)) μ |∇n|². -/
theorem exchange_gradient_energy_density (g k mu : ℝ) (hg : 0 < g) (hk : 0 < k) (hmu : 0 < mu) :
    k ^ 3 / (3 * π ^ 2) * ((-3) * k / (4 * π)) * mu * g ^ 2 / (2 * k * k ^ 3 / (3 * π ^ 2)) ^ 2 = (-9) * π / (16 * k ^ 4) * mu * g ^ 2 := by
  field_simp
  ring

/-- The correlation gradient term nβt² of the energy density equals +(9π/(16k⁴)) (π²β/3) |∇n|². -/
theorem correlation_gradient_energy_density (g k bt : ℝ) (hg : 0 < g) (hk : 0 < k) (hbt : 0 < bt) :
    k ^ 3 / (3 * π ^ 2) * bt * g ^ 2 / (4 * (4 * k / π) * (k ^ 3 / (3 * π ^ 2)) ^ 2) = 9 * π / (16 * k ^ 4) * (π ^ 2 * bt / 3) * g ^ 2 := by
  field_simp
  ring

/-- At fixed β and Λ, with Λμ_eff ≠ 1, the derivative of the departure R with respect to the exchange coefficient μ is Λ/(1−Λμ_eff)². -/
theorem response_departure_deriv_exchange_coefficient (mu bt Lam : ℝ) (hmu : 0 < mu) (hbt : 0 < bt) (hLam : 0 < Lam)
    (hne : 1 - Lam * (mu - π ^ 2 * bt / 3) ≠ 0)
    (hne1 : (1 - Lam * (mu - π ^ 2 * bt / 3)) ^ 2 ≠ 0) :
    deriv (fun mu ↦ Lam * (mu - π ^ 2 * bt / 3) / (1 - Lam * (mu - π ^ 2 * bt / 3))) mu = Lam / (1 - Lam * (mu - π ^ 2 * bt / 3)) ^ 2 := by
  have hder : HasDerivAt (fun mu ↦ Lam * (mu - π ^ 2 * bt / 3) / (1 - Lam * (mu - π ^ 2 * bt / 3))) _ mu :=
    (((hasDerivAt_id' _).sub_const (π ^ 2 * bt / 3)).const_mul Lam).fun_div ((((hasDerivAt_id' _).sub_const (π ^ 2 * bt / 3)).const_mul Lam).const_sub 1) hne
  rw [hder.deriv]
  ring

/-- At fixed μ and Λ, with Λμ_eff ≠ 1, the derivative of the departure R with respect to the correlation coefficient β is −(π²/3) Λ/(1−Λμ_eff)². -/
theorem response_departure_deriv_correlation_coefficient (mu bt Lam : ℝ) (hmu : 0 < mu) (hbt : 0 < bt) (hLam : 0 < Lam)
    (hne : 1 - Lam * (mu - π ^ 2 * bt / 3) ≠ 0)
    (hne1 : (1 - Lam * (mu - π ^ 2 * bt / 3)) ^ 2 ≠ 0) :
    deriv (fun bt ↦ Lam * (mu - π ^ 2 * bt / 3) / (1 - Lam * (mu - π ^ 2 * bt / 3))) bt = (-π ^ 2) / 3 * Lam / (1 - Lam * (mu - π ^ 2 * bt / 3)) ^ 2 := by
  have hder : HasDerivAt (fun bt ↦ Lam * (mu - π ^ 2 * bt / 3) / (1 - Lam * (mu - π ^ 2 * bt / 3))) _ bt :=
    (((((hasDerivAt_id' _).const_mul (π ^ 2)).div_const 3).const_sub mu).const_mul Lam).fun_div ((((((hasDerivAt_id' _).const_mul (π ^ 2)).div_const 3).const_sub mu).const_mul Lam).const_sub 1) hne
  rw [hder.deriv]
  ring

/-- For positive r and b, the logarithmic derivative with respect to r of r²(2r+b)/(r+b)³, the density-dependent factor of the ratio c, is b(5r+2b)/(r(2r+b)(r+b)). -/
theorem correlation_kernel_ratio_log_deriv_radius (r bb : ℝ) (hr : 0 < r) (hbb : 0 < bb) :
    deriv (fun r ↦ log (r ^ 2 * (2 * r + bb) / (r + bb) ^ 3)) r = bb * (5 * r + 2 * bb) / (r * (2 * r + bb) * (r + bb)) := by
  have hder : HasDerivAt (fun r ↦ log (r ^ 2 * (2 * r + bb) / (r + bb) ^ 3)) _ r :=
    ((((hasDerivAt_id' _).fun_pow 2).fun_mul (((hasDerivAt_id' _).const_mul 2).add_const bb)).fun_div (((hasDerivAt_id' _).add_const bb).fun_pow 3) (by positivity)).log (by positivity)
  rw [hder.deriv]
  field_simp
  ring

end GradientCoefficientsAndTheLinearDensity
